import Mathlib

/-!
# Mean-field growth of three grains: volume, dissipation and boundary energy

A single-phase polycrystal at uniform and constant temperature is modelled as three spherical grains with radii r1, r2 and r3. All grain boundaries have the same energy per area g and the same mobility m (velocity divided by driving pressure). Each boundary is shared by two grains, so half of each sphere's area is assigned to its grain.

The time derivatives of the radii, s1, s2 and s3, are given by the mean-field growth law sᵢ = 2·m·g·(1/rc − 1/rᵢ). Here rc is the critical radius, at which a grain neither grows nor shrinks; it equals the sum of the squared radii divided by the sum of the radii. Qs is the total dissipation by the moving boundaries, that is, temperature times the rate of entropy production.
-/

open Real

namespace MeanFieldGrowthOfThreeGrains

/-- Under the mean-field growth law, the rate of volume change of the first two grains together is equal and opposite to that of the third (the common factor 4π is left out). -/
theorem grain_volume_changes_balance (r1 r2 r3 g m rc s1 s2 s3 : ℝ) (hr1 : 0 < r1) (hr2 : 0 < r2) (hr3 : 0 < r3) (hg : 0 < g)
    (hm : 0 < m) (erc : rc = (r1 ^ 2 + r2 ^ 2 + r3 ^ 2) / (r1 + r2 + r3))
    (es1 : s1 = 2 * m * g * (1 / rc - 1 / r1)) (es2 : s2 = 2 * m * g * (1 / rc - 1 / r2))
    (es3 : s3 = 2 * m * g * (1 / rc - 1 / r3)) :
    r1 ^ 2 * s1 + r2 ^ 2 * s2 = (-r3 ^ 2) * s3 := by
  subst es3 es2 es1 erc
  field_simp
  ring

/-- For the mean-field growth rates, the dissipation equals the rate at which the boundary energy 2πg(r1² + r2² + r3²) decreases. -/
theorem dissipation_eq_boundary_energy_release (r1 r2 r3 g m rc s1 s2 s3 Qs : ℝ) (hr1 : 0 < r1) (hr2 : 0 < r2) (hr3 : 0 < r3)
    (hg : 0 < g) (hm : 0 < m) (erc : rc = (r1 ^ 2 + r2 ^ 2 + r3 ^ 2) / (r1 + r2 + r3))
    (es1 : s1 = 2 * m * g * (1 / rc - 1 / r1)) (es2 : s2 = 2 * m * g * (1 / rc - 1 / r2))
    (es3 : s3 = 2 * m * g * (1 / rc - 1 / r3))
    (eQs : Qs = 2 * π * (r1 ^ 2 * s1 ^ 2 + r2 ^ 2 * s2 ^ 2 + r3 ^ 2 * s3 ^ 2) / m) :
    Qs = (-4) * π * g * (r1 * s1 + r2 * s2 + r3 * s3) := by
  subst eQs es3 es2 es1 erc
  field_simp
  ring

/-- The dissipation of the three grains equals 8πmg² times the number of grains, times one minus the ratio of the squared mean radius to the mean squared radius. -/
theorem dissipation_from_mean_and_mean_square_radius (r1 r2 r3 g m rc s1 s2 s3 Qs : ℝ) (hr1 : 0 < r1) (hr2 : 0 < r2) (hr3 : 0 < r3)
    (hg : 0 < g) (hm : 0 < m) (erc : rc = (r1 ^ 2 + r2 ^ 2 + r3 ^ 2) / (r1 + r2 + r3))
    (es1 : s1 = 2 * m * g * (1 / rc - 1 / r1)) (es2 : s2 = 2 * m * g * (1 / rc - 1 / r2))
    (es3 : s3 = 2 * m * g * (1 / rc - 1 / r3))
    (eQs : Qs = 2 * π * (r1 ^ 2 * s1 ^ 2 + r2 ^ 2 * s2 ^ 2 + r3 ^ 2 * s3 ^ 2) / m) :
    Qs = 8 * π * m * g ^ 2 * 3 * (1 - ((r1 + r2 + r3) / 3) ^ 2 / ((r1 ^ 2 + r2 ^ 2 + r3 ^ 2) / 3)) := by
  subst eQs es3 es2 es1 erc
  field_simp
  ring

end MeanFieldGrowthOfThreeGrains
